import Mathlib

/-!
# Reciprocal-field law for oxide breakdown at a critical hole fluence

Electrons tunnel from a SiC cathode into an oxide under a constant, uniform field and cause holes to flow back. Breakdown is assumed to occur when the hole charge per area reaches a critical value Qc, independent of field unless a factor exp(ks·x) is included. Here x is the reciprocal of the field magnitude. Each injected electron yields on average aa·exp(−hs·x) holes, and the electron current density is jj·exp(−bs·x), with aa, hs, jj and bs independent of field. The charge to breakdown is the injected electron charge per area; dividing it by the current density gives the time to breakdown. For the comparison of two fields, fa is the stress field, fb the field of the projection, and the lifetime is proportional to exp(gs/f) at field f, where gs = bs + hs.
-/

open Real

namespace ReciprocalFieldLawForOxideBreakdown

/-- The logarithm of the charge to breakdown, as a function of the reciprocal field, has the slope hs, the constant in the exponent of the hole yield. -/
theorem log_charge_to_breakdown_slope (x hs aa Qc : ℝ) (hx : 0 < x) (hhs : 0 < hs) (haa : 0 < aa) (hQc : 0 < Qc) :
    deriv (fun x ↦ log (Qc / (aa * exp ((-hs) * x)))) x = hs := by
  have hder : HasDerivAt (fun x ↦ log (Qc / (aa * exp ((-hs) * x)))) _ x :=
    ((hasDerivAt_const _ Qc).fun_div (((hasDerivAt_id' _).const_mul (-hs)).exp.const_mul aa) (by positivity)).log (by positivity)
  rw [hder.deriv]
  field_simp
  ring

/-- The logarithm of the time to breakdown, as a function of the reciprocal field, has the slope bs + hs, the sum of the tunnelling and hole-yield constants. -/
theorem log_time_to_breakdown_slope (x bs hs jj aa Qc : ℝ) (hx : 0 < x) (hbs : 0 < bs) (hhs : 0 < hs) (hjj : 0 < jj)
    (haa : 0 < aa) (hQc : 0 < Qc) :
    deriv (fun x ↦ log (Qc / (aa * exp ((-hs) * x) * jj * exp ((-bs) * x)))) x = bs + hs := by
  have hder : HasDerivAt (fun x ↦ log (Qc / (aa * exp ((-hs) * x) * jj * exp ((-bs) * x)))) _ x :=
    ((hasDerivAt_const _ Qc).fun_div (((((hasDerivAt_id' _).const_mul (-hs)).exp.const_mul aa).mul_const jj).fun_mul ((hasDerivAt_id' _).const_mul (-bs)).exp) (by positivity)).log (by positivity)
  rw [hder.deriv]
  field_simp
  ring

/-- If the critical hole charge per area varies with the reciprocal field as Qc·exp(ks·x), the logarithm of the charge to breakdown has the slope hs + ks in the reciprocal field. -/
theorem log_charge_to_breakdown_slope_of_field_dependent_fluence (x hs aa Qc ks : ℝ) (hx : 0 < x) (hhs : 0 < hs) (haa : 0 < aa) (hQc : 0 < Qc)
    (hks : 0 < ks) :
    deriv (fun x ↦ log (Qc * exp (ks * x) / (aa * exp ((-hs) * x)))) x = hs + ks := by
  have hder : HasDerivAt (fun x ↦ log (Qc * exp (ks * x) / (aa * exp ((-hs) * x)))) _ x :=
    ((((hasDerivAt_id' _).const_mul ks).exp.const_mul Qc).fun_div (((hasDerivAt_id' _).const_mul (-hs)).exp.const_mul aa) (by positivity)).log (by positivity)
  rw [hder.deriv]
  field_simp
  ring

/-- The logarithm of the lifetime at fb under the reciprocal-field law, minus the value projected along the tangent in the field at fa, equals gs·(fa − fb)²/(fb·fa²). -/
theorem log_lifetime_sub_tangent_projection (fa fb gs : ℝ) (hfa : 0 < fa) (hfb : 0 < fb) (hgs : 0 < gs) :
    gs / fb - gs / fa - deriv (fun f ↦ gs / f) fa * (fb - fa) = gs * (fa - fb) ^ 2 / (fb * fa ^ 2) := by
  have hder : HasDerivAt (fun f ↦ gs / f) _ fa :=
    (hasDerivAt_const _ gs).fun_div (hasDerivAt_id' _) (by positivity)
  rw [hder.deriv]
  field_simp
  ring

end ReciprocalFieldLawForOxideBreakdown
